import Mathlib

/-!
# Racah parameters of a d shell: the coefficient of C and the ratio C/B

The nn electrons of a d shell share one radial function u(r)/r; their Coulomb repulsion is treated within dⁿ, without spin–orbit coupling. f0, S2, S4 are the Slater integrals F⁰, F², F⁴; aa, bb, cc are the Racah parameters A=F⁰−F⁴/9, B=(9F²−5F⁴)/441, C=5F⁴/63; rho is ρ=F⁴/F² and grho is C/B.

Each electron pair contributes ½−2s₁·s₂+q to cf, the coefficient of C, where q is 5 on ¹S and otherwise zero. Summing q over pairs gives P†P, with eigenvalue Qf (Q); P† creates a ¹S pair. ss is the total spin S, vv the seniority v, and pp the number p of added ¹S pairs.

Up to a k-independent factor, Fᵏ is ∫|φ(ω)|²wₖdω with weight wₖ=(2k+1)/((k+½)²+ω²), where φ is the Fourier transform of √r·u² in ln r; om is ω.
-/

open Real

namespace RacahParametersOfADShell

/-- For n = v + 2p electrons, with v and p positive, the two expressions (n − v)(12 − n − v)/4 and p(6 − v − p) for the eigenvalue of P†P are equal. -/
theorem pairing_eigenvalue_forms_agree (vv pp : ℝ) (hvv : 0 < vv) (hpp : 0 < pp) :
    (vv + 2 * pp - vv) * (12 - (vv + 2 * pp) - vv) / 4 = pp * (6 - vv - pp) := by
  ring

/-- For ρ > 0 with 9 − 5ρ ≠ 0, the quotient of C/F² = 5ρ/63 and B/F² = (9 − 5ρ)/441 is C/B = 35ρ/(9 − 5ρ). -/
theorem racah_ratio_in_terms_of_slater_ratio (rho grho : ℝ) (hrho : 0 < rho) (hne : 9 - 5 * rho ≠ 0) (hne1 : (9 - 5 * rho) / 441 ≠ 0)
    (egrho : grho = 35 * rho / (9 - 5 * rho)) :
    5 * rho / 63 / ((9 - 5 * rho) / 441) = grho := by
  subst egrho
  field_simp
  ring

/-- For ω > 0, the ratio w₄/w₂ of the Fourier weights of F⁴ and F² exceeds 5/9 by 224ω²/(45(81 + 4ω²)). -/
theorem fourier_weight_ratio_excess_over_five_ninths (om : ℝ) (hom : 0 < om) :
    9 / (81 / 4 + om ^ 2) / (5 / (25 / 4 + om ^ 2)) - 5 / 9 = 224 * om ^ 2 / (45 * (81 + 4 * om ^ 2)) := by
  field_simp
  ring

end RacahParametersOfADShell
